import Mathlib

/-!
# The PGG exchange kernel: orbital factor and excitation frequencies

The Petersilka–Gossmann–Gross (PGG) exchange kernel keeps only the Slater potential's response, with η = |γ(r,r′)|²/(n(r)n(r′)) held fixed; γ and n are one spin's density matrix and density. In atomic units the same-spin kernel is −η/|r−r′|.

For two real occupied orbitals, x1, x2 are their values at r and y1, y2 at r′; etaxy is η. Also ax = x1²/n(r) and bx = x1·x2/n(r); ay and byy are their counterparts at r′.

For closed-shell excitations, one transition per spin is kept: Dl is its Kohn–Sham gap, w the perturbation's frequency, Φ the product of its two real orbitals. Ms is 2Q+X for the singlet and X for the triplet, where Q and X are the double integrals of Φ(r)Φ(r′) against 1/|r−r′| and the same-spin kernel, respectively. The squared excitation frequency is Dl²+2·Dl·Ms; the first-order frequency is Dl+Ms.
-/

open Real

namespace ThePggExchangeKernelOrbitalFactor

/-- For two orbitals with positive values at both points, 1 − η equals the squared determinant (x1·y2 − x2·y1)² divided by the product of the densities at the two points. -/
theorem one_sub_eta_eq_determinant_sq_div_densities (x1 x2 y1 y2 etaxy : ℝ) (hx1 : 0 < x1) (hx2 : 0 < x2) (hy1 : 0 < y1) (hy2 : 0 < y2)
    (eetaxy : etaxy = (x1 * y1 + x2 * y2) ^ 2 / ((x1 ^ 2 + x2 ^ 2) * (y1 ^ 2 + y2 ^ 2))) :
    1 - etaxy = (x1 * y2 - x2 * y1) ^ 2 / ((x1 ^ 2 + x2 ^ 2) * (y1 ^ 2 + y2 ^ 2)) := by
  subst eetaxy
  field_simp
  ring

/-- When the second orbital is set to zero and the first is positive at both points, η equals 1. -/
theorem eta_eq_one_for_single_orbital (x1 y1 : ℝ) (hx1 : 0 < x1) (hy1 : 0 < y1) (hne : (x1 ^ 2 + 0 ^ 2) * (y1 ^ 2 + 0 ^ 2) ≠ 0) :
    (x1 * y1 + 0 * 0) ^ 2 / ((x1 ^ 2 + 0 ^ 2) * (y1 ^ 2 + 0 ^ 2)) = 1 := by
  field_simp
  ring

/-- For a positive frequency w different from the positive gap Dl, the resonant term 1/(w − Dl) minus the antiresonant term 1/(w + Dl) equals 2·Dl/(w² − Dl²). -/
theorem resonant_and_antiresonant_terms_combine (w Dl : ℝ) (hw : 0 < w) (hDl : 0 < Dl) (hne : w - Dl ≠ 0) (hne1 : w ^ 2 - Dl ^ 2 ≠ 0) :
    1 / (w - Dl) - 1 / (w + Dl) = 2 * Dl / (w ^ 2 - Dl ^ 2) := by
  field_simp
  ring

/-- For two orbitals with positive values at both points, η = 1 − ax − ay + 2·ax·ay + 2·bx·byy, a sum of products of factors that each depend on one point only. -/
theorem two_orbital_eta_as_sum_of_products (x1 x2 y1 y2 ax ay bx byy etaxy : ℝ) (hx1 : 0 < x1) (hx2 : 0 < x2) (hy1 : 0 < y1)
    (hy2 : 0 < y2) (eax : ax = x1 ^ 2 / (x1 ^ 2 + x2 ^ 2))
    (eay : ay = y1 ^ 2 / (y1 ^ 2 + y2 ^ 2)) (ebx : bx = x1 * x2 / (x1 ^ 2 + x2 ^ 2))
    (ebyy : byy = y1 * y2 / (y1 ^ 2 + y2 ^ 2))
    (eetaxy : etaxy = (x1 * y1 + x2 * y2) ^ 2 / ((x1 ^ 2 + x2 ^ 2) * (y1 ^ 2 + y2 ^ 2))) :
    etaxy = 1 - ax - ay + 2 * ax * ay + 2 * bx * byy := by
  subst eetaxy ebyy ebx eay eax
  field_simp
  ring

/-- The square of the first-order frequency Dl + Ms minus the squared excitation frequency Dl² + 2·Dl·Ms equals Ms². -/
theorem first_order_frequency_sq_excess_eq_shift_sq (Dl Ms : ℝ) (hDl : 0 < Dl) :
    (Dl + Ms) ^ 2 - (Dl ^ 2 + 2 * Dl * Ms) = Ms ^ 2 := by
  ring

end ThePggExchangeKernelOrbitalFactor
